import Mathlib

/-!
# Damköhler's small-scale turbulent burning velocity: slope matching and local exponent

A steady, planar premixed flame has constant density and heat capacity. Heat and fuel share one diffusivity a, which is α in the laminar flame and α + D_T with small-scale turbulence. The coordinate x points from unburnt to burnt gas, and the reduced temperature θ rises from 0 to 1. Reaction starts at x = 0, where θ equals the reduced ignition temperature q, and proceeds at the rate (1 − θ)/tau, with tau the chemical time. For burning velocity S, the profiles are q·exp(Sx/a) upstream and 1 − (1 − q)·exp(−kx) downstream, where k is a decay constant.

With q and tau unchanged by turbulence, the ratio of turbulent to laminar burning velocity is S_T/S_L = √(1 + y), where y = D_T/α. At fixed eddy size, the turbulent diffusivity D_T is proportional to the rms velocity fluctuation u′.
-/

open Real

namespace DamkHlerSSmallScaleTurbulent

/-- For positive a, tau and q with q ≠ 1, take S = (1 − q)·√(a/(q·tau)) and k = qS/((1 − q)a). Then the upstream and downstream temperature profiles have the same slope dθ/dx at the ignition point x = 0. -/
theorem temperature_slopes_match_at_ignition_point (a tau q : ℝ) (ha : 0 < a) (htau : 0 < tau) (hq : 0 < q) (hne : (1 - q) * a ≠ 0) :
    deriv (fun x ↦ q * exp ((1 - q) * √(a / (q * tau)) * x / a)) 0 = deriv (fun x ↦ 1 - (1 - q) * exp ((-(q * ((1 - q) * √(a / (q * tau))) / ((1 - q) * a))) * x)) 0 := by
  have hder1 : HasDerivAt (fun x ↦ q * exp ((1 - q) * √(a / (q * tau)) * x / a)) _ 0 :=
    (((hasDerivAt_id' _).const_mul ((1 - q) * √(a / (q * tau)))).div_const a).exp.const_mul q
  have hder2 : HasDerivAt (fun x ↦ 1 - (1 - q) * exp ((-(q * ((1 - q) * √(a / (q * tau))) / ((1 - q) * a))) * x)) _ 0 :=
    (((hasDerivAt_id' _).const_mul (-(q * ((1 - q) * √(a / (q * tau))) / ((1 - q) * a)))).exp.const_mul (1 - q)).const_sub 1
  rw [hder1.deriv, hder2.deriv]
  field_simp
  ring

/-- For y = D_T/α > 0, the local exponent of the burning velocity ratio √(1 + y) with respect to y, namely y · d ln √(1 + y)/dy, equals y/(2(1 + y)). -/
theorem local_exponent_of_burning_velocity_ratio (y : ℝ) (hy : 0 < y) :
    y * deriv (fun y ↦ log (√(1 + y))) y = y / (2 * (1 + y)) := by
  have hder : HasDerivAt (fun y ↦ log (√(1 + y))) _ y :=
    (((hasDerivAt_id' _).const_add 1).sqrt (by positivity)).log (by positivity)
  rw [hder.deriv]
  grind

end DamkHlerSSmallScaleTurbulent
